import Mathlib

/-!
# Permittivity, permeability and heat in a magnetoelectric crystal

A plane wave with fields E_x and H_y, varying in time as e^(−iωt), travels along the z axis in a homogeneous, passive magnetoelectric crystal. The linear response is D_x = ε₀εE_x + αH_y and B_y = μ₀μH_y + αE_x, with complex coefficients ε, μ and α. The symbols er and ei are the real and imaginary parts of the relative permittivity ε, and mr and mi are those of the relative permeability μ. The symbol aa is c·Im α, the imaginary part of the dimensionless magnetoelectric coefficient, with c the speed of light in vacuum. When r = Z₀H_y/E_x is real, with Z₀ = √(μ₀/ε₀), the period-averaged heat per unit volume and time is (ωε₀/2)|E_x|² times ei + 2·aa·r + mi·r².
-/

open Real

namespace PermittivityPermeabilityAndHeatInA

/-- The product of the squared magnitudes of the relative permittivity and permeability equals (er·mr + ei·mi)² + (er·mi − ei·mr)². -/
theorem permittivity_permeability_sq_magnitude_product (er ei mr mi : ℝ) (her : 0 < er) (hei : 0 < ei) (hmr : 0 < mr) (hmi : 0 < mi) :
    (er ^ 2 + ei ^ 2) * (mr ^ 2 + mi ^ 2) = (er * mr + ei * mi) ^ 2 + (er * mi - ei * mr) ^ 2 := by
  ring

/-- At the field ratio r = −aa/mi, the heat factor ei + 2·aa·r + mi·r² equals ei − aa²/mi. -/
theorem heat_factor_at_field_ratio_neg_aa_div_mi (aa ei mi : ℝ) (haa : 0 < aa) (hei : 0 < ei) (hmi : 0 < mi) :
    ei + 2 * aa * ((-aa) / mi) + mi * ((-aa) / mi) ^ 2 = ei - aa ^ 2 / mi := by
  field_simp
  ring

end PermittivityPermeabilityAndHeatInA
